import Mathlib

/-!
# Inverse Fourier transform of a ball: steps for the square-well pair correlation

Two classical molecules in a periodic cube interact through an orientation-independent square well that fits inside the cube. As a function of their separation, the Boltzmann factor minus 1 is a linear combination of the indicator functions of two balls, whose radii are the hard-core diameter and the outer radius of the well. Recovering the pair correlation from the structure factor, continued to all wavenumbers, therefore requires inverting the Fourier transform of a ball.

Here k is the wavenumber, a the radius of a ball and r the distance between the molecular centres; all are positive. The ball's transform is taken as given: vₐ(k) = 4π(sin(ka) − ka cos(ka))/k³. Its inverse transform is the integral of k² vₐ(k) sin(kr)/(kr)/(2π²) over k from 0 to ∞. The theorems are the derivative identities used to integrate this by parts.
-/

open Real

namespace InverseFourierTransformOfABall

/-- The ball's transform vₐ(k) multiplied by k equals −4π times the derivative of sin(ka)/k with respect to k. -/
theorem k_mul_ball_transform_eq_derivative (k a : ℝ) (hk : 0 < k) (ha : 0 < a) :
    (-4) * π * deriv (fun k ↦ sin (k * a) / k) k = k * 4 * π * (sin (k * a) - k * a * cos (k * a)) / k ^ 3 := by
  have hder : HasDerivAt (fun k ↦ sin (k * a) / k) _ k :=
    ((hasDerivAt_id' _).mul_const a).sin.fun_div (hasDerivAt_id' _) (by positivity)
  rw [hder.deriv]
  field_simp
  ring

/-- The integrand k² vₐ(k) sin(kr)/(kr)/(2π²) of the ball's inverse transform equals the derivative of −2 sin(ka) sin(kr)/(πrk) with respect to k, plus the integrand 2 sin(ka) cos(kr)/(πk) of Dirichlet's integral. -/
theorem inverse_transform_integrand_eq_derivative_add_dirichlet_integrand (k r a : ℝ) (hk : 0 < k) (hr : 0 < r) (ha : 0 < a) :
    deriv (fun k ↦ (-2) * sin (k * a) * sin (k * r) / (π * r * k)) k + 2 * sin (k * a) * cos (k * r) / (π * k) = k ^ 2 * (4 * π * (sin (k * a) - k * a * cos (k * a)) / k ^ 3) * sin (k * r) / (k * r) / (2 * π ^ 2) := by
  have hder : HasDerivAt (fun k ↦ (-2) * sin (k * a) * sin (k * r) / (π * r * k)) _ k :=
    ((((hasDerivAt_id' _).mul_const a).sin.const_mul (-2)).fun_mul ((hasDerivAt_id' _).mul_const r).sin).fun_div ((hasDerivAt_id' _).const_mul (π * r)) (by positivity)
  rw [hder.deriv]
  field_simp
  ring

end InverseFourierTransformOfABall
